import Mathlib

/-!
# Charge and thickness strain of a clamped wurtzite film

A wurtzite film, polar axis normal to its plane, follows its substrate in-plane. Relative to the stress-free, field-free reference state, u is the strain common to both in-plane directions, v the polar-axis strain (vf its value in the film), t the temperature change and f the voltage per reference thickness. ps is the reference polarisation, r31 the polarisation's derivative by one in-plane strain. Electrode charge per reference area has the derivatives 2·q31 by u, q33 by v and q0 by temperature. c11, c12, c13, c33 are fixed-field stiffnesses; xa and xc are the free crystal's linear expansion coefficients perpendicular and parallel to the polar axis, xs the substrate's. kap is the fixed-strain permittivity, hc the temperature derivative of entropy per reference volume at zero stress and field. The free energy per reference volume is quadratic, its linear terms omitted.
-/

open Real

namespace ChargeAndThicknessStrainOfA

/-- At zero field, fixed temperature and zero polar-axis strain, the derivative of the electrode charge per reference area with respect to the common in-plane strain is 2(r31 + ps) at the reference state. The charge is the polarisation, linear in strain, times the area factor (1 + u)². -/
theorem deriv_electrode_charge_in_plane_strain (q33 ps r31 : ℝ) :
    deriv (fun u ↦ (ps + 2 * r31 * u + q33 * 0) * (1 + u) ^ 2) 0 = 2 * (r31 + ps) := by
  have hder : HasDerivAt (fun u ↦ (ps + 2 * r31 * u + q33 * 0) * (1 + u) ^ 2) _ 0 :=
    ((((hasDerivAt_id' _).const_mul (2 * r31)).const_add ps).add_const (q33 * 0)).fun_mul (((hasDerivAt_id' _).const_add 1).fun_pow 2)
  rw [hder.deriv]
  ring

/-- With the in-plane strain fixed at xs·t, the derivative of the free energy with respect to the polar-axis strain, which is the stress normal to the film, vanishes at the strain (xc + 2·c13/c33·(xa − xs))·t + q33·f/c33. -/
theorem deriv_free_energy_film_thickness_strain_eq_zero (c11 c12 c13 c33 kap hc q31 q33 q0 xa xc xs t f vf : ℝ) (hc11 : 0 < c11) (hc12 : 0 < c12)
    (hc13 : 0 < c13) (hc33 : 0 < c33) (hkap : 0 < kap) (hhc : 0 < hc)
    (evf : vf = (xc + 2 * c13 / c33 * (xa - xs)) * t + q33 * f / c33) :
    deriv (fun v ↦ (c11 + c12) * (xs * t - xa * t) ^ 2 + 2 * c13 * (xs * t - xa * t) * (v - xc * t) + c33 * (v - xc * t) ^ 2 / 2 - f * (2 * q31 * (xs * t) + q33 * v + q0 * t) - kap * f ^ 2 / 2 - hc * t ^ 2 / 2) vf = 0 := by
  subst evf
  have hder : HasDerivAt (fun v ↦ (c11 + c12) * (xs * t - xa * t) ^ 2 + 2 * c13 * (xs * t - xa * t) * (v - xc * t) + c33 * (v - xc * t) ^ 2 / 2 - f * (2 * q31 * (xs * t) + q33 * v + q0 * t) - kap * f ^ 2 / 2 - hc * t ^ 2 / 2) _ ((xc + 2 * c13 / c33 * (xa - xs)) * t + q33 * f / c33) :=
    (((((((hasDerivAt_id' _).sub_const (xc * t)).const_mul (2 * c13 * (xs * t - xa * t))).const_add ((c11 + c12) * (xs * t - xa * t) ^ 2)).fun_add (((((hasDerivAt_id' _).sub_const (xc * t)).fun_pow 2).const_mul c33).div_const 2)).fun_sub (((((hasDerivAt_id' _).const_mul q33).const_add (2 * q31 * (xs * t))).add_const (q0 * t)).const_mul f)).sub_const (kap * f ^ 2 / 2)).sub_const (hc * t ^ 2 / 2)
  rw [hder.deriv]
  grind

end ChargeAndThicknessStrainOfA
